import Mathlib

/-!
# Mean amount and bare sites in the BET model

A vapour adsorbs on equivalent, independent sites, each carrying a stack of molecules of unbounded height. The vapour is an ideal gas in equilibrium with the surface at fixed temperature. Molecules above the first in a stack have the same partition function as molecules in the liquid.

x is the reduced pressure p/p₀, with p₀ the saturation pressure and 0 < x < 1. cb is the BET constant, the partition function of the first molecule in a stack divided by that of a higher one. A bare site has weight 1 and a stack of n ≥ 1 molecules has weight cb·xⁿ. Xi is the sum of these weights, the grand partition function per site, so 1/Xi is the fraction of bare sites. Nx is the mean number of molecules per site, cb·x/((1 − x)(1 + (cb − 1)·x)).
-/

open Real

namespace MeanAmountAndBareSitesIn

/-- At the reduced pressure 1/(1 + √cb), the BET isotherm gives a mean amount of one molecule per site. -/
theorem bet_mean_amount_eq_one_at_monolayer_pressure (cb : ℝ) (hcb : 0 < cb)
    (hne : (1 - 1 / (1 + √cb)) * (1 + (cb - 1) * (1 / (1 + √cb))) ≠ 0) :
    cb * (1 / (1 + √cb)) / ((1 - 1 / (1 + √cb)) * (1 + (cb - 1) * (1 / (1 + √cb)))) = 1 := by
  grind

/-- At the reduced pressure 1/(1 + √cb), the fraction of bare sites is also 1/(1 + √cb). -/
theorem bare_fraction_at_monolayer_pressure (cb : ℝ) (hcb : 0 < cb) (hne : 1 + cb * (1 / (1 + √cb)) / (1 - 1 / (1 + √cb)) ≠ 0)
    (hne1 : 1 - 1 / (1 + √cb) ≠ 0) :
    1 / (1 + cb * (1 / (1 + √cb)) / (1 - 1 / (1 + √cb))) = 1 / (1 + √cb) := by
  grind

/-- At fixed reduced pressure, cb times the derivative of the logarithm of the mean amount with respect to cb equals the fraction of bare sites. -/
theorem sensitivity_to_bet_constant_eq_bare_fraction (x cb Xi : ℝ) (hx : 0 < x) (hcb : 0 < cb) (hne : 1 - x ≠ 0)
    (hne1 : (1 - x) * (1 + (cb - 1) * x) ≠ 0) (hne2 : Xi ≠ 0)
    (eXi : Xi = 1 + cb * x / (1 - x)) :
    cb * deriv (fun cb ↦ log (cb * x / ((1 - x) * (1 + (cb - 1) * x)))) cb = 1 / Xi := by
  subst eXi
  have hder : HasDerivAt (fun cb ↦ log (cb * x / ((1 - x) * (1 + (cb - 1) * x)))) _ cb :=
    (((hasDerivAt_id' _).mul_const x).fun_div (((((hasDerivAt_id' _).sub_const 1).mul_const x).const_add 1).const_mul (1 - x)) hne1).log (by positivity)
  rw [hder.deriv]
  field_simp
  ring

/-- For the BET isotherm, the quantity x/(Nx·(1 − x)) is a linear function of the reduced pressure x, with intercept 1/cb and slope (cb − 1)/cb. -/
theorem bet_isotherm_linear_form (x cb Nx : ℝ) (hx : 0 < x) (hcb : 0 < cb) (hne : (1 - x) * (1 + (cb - 1) * x) ≠ 0)
    (hne1 : Nx * (1 - x) ≠ 0) (eNx : Nx = cb * x / ((1 - x) * (1 + (cb - 1) * x))) :
    x / (Nx * (1 - x)) = 1 / cb + (cb - 1) * x / cb := by
  subst eNx
  grind

end MeanAmountAndBareSitesIn
